import Mathlib

/-!
# Crossed Andreev reflection and elastic cotunnelling: prefactor, decay and energy filtering

Two normal leads contact a clean three-dimensional superconductor with a quadratic band. An electron entering from lead 1 inside the gap leaves through lead 2 as an electron (elastic cotunnelling) or as a hole (crossed Andreev reflection). Tunnelling is of lowest order at each contact.

In transmission_prefactor, a and x are the normal-state transmissions of the two contacts, p is the Fermi wavevector, s the contact distance, M the electron mass, hb is ħ, and NSs the superconductor's normal-state density of states per spin and volume.

In envelope_log_slope, x is the contact distance and a is π times the coherence length ħv_F/(πΔ), with Fermi velocity v_F and gap Δ much smaller than the Fermi energy; the energy is zero.

In dot_weight_ratio, electrons enter at energy a through a dot level at a. The dot at lead 2 has its level at −a, with full width ga. Energies are measured from the superconductor's chemical potential.
-/

open Real

namespace CrossedAndreevReflectionAndElasticCotunnelling

/-- With the tunnelling strengths expressed through the contact transmissions a and x, the common prefactor of the two nonlocal transmissions equals a·x/(4p²s²). -/
theorem transmission_prefactor (x a p s M hb NSs : ℝ) (hx : 0 < x) (ha : 0 < a) (hp : 0 < p) (hs : 0 < s) (hM : 0 < M)
    (hhb : 0 < hb) (eNSs : NSs = M * p / (2 * π ^ 2 * hb ^ 2)) :
    4 * π ^ 2 * (a / (4 * π ^ 2 * NSs)) * (x / (4 * π ^ 2 * NSs)) * (M / (2 * π * hb ^ 2 * s)) ^ 2 = a * x / (4 * p ^ 2 * s ^ 2) := by
  subst eNSs
  field_simp

/-- The negative logarithmic slope of the envelope exp(−2x/a)/x² with respect to the distance x is 2 + 2x/a. -/
theorem envelope_log_slope (x a : ℝ) (hx : 0 < x) (ha : 0 < a) :
    (-x) * deriv (fun x ↦ log (exp ((-2) * x / a) / x ^ 2)) x = 2 + 2 * x / a := by
  have hder : HasDerivAt (fun x ↦ log (exp ((-2) * x / a) / x ^ 2)) _ x :=
    ((((hasDerivAt_id' _).const_mul (-2)).div_const a).exp.fun_div ((hasDerivAt_id' _).fun_pow 2) (by positivity)).log (by positivity)
  rw [hder.deriv]
  field_simp
  ring

/-- For the dot level at −a, the Lorentzian weight at energy −a (crossed Andreev reflection) divided by the weight at energy a (elastic cotunnelling) is 1 + 16a²/ga². -/
theorem dot_weight_ratio (a ga : ℝ) (ha : 0 < a) (hga : 0 < ga) (hne : 1 / (1 + 4 * (a - (-a)) ^ 2 / ga ^ 2) ≠ 0)
    (hne1 : 1 + 4 * ((-a) - (-a)) ^ 2 / ga ^ 2 ≠ 0)
    (hne2 : 1 + 4 * (a - (-a)) ^ 2 / ga ^ 2 ≠ 0) :
    1 / (1 + 4 * ((-a) - (-a)) ^ 2 / ga ^ 2) / (1 / (1 + 4 * (a - (-a)) ^ 2 / ga ^ 2)) = 1 + 16 * a ^ 2 / ga ^ 2 := by
  field_simp
  ring

end CrossedAndreevReflectionAndElasticCotunnelling
